import Mathlib

/-!
# Lamb shielding in a scaled-shell model of an atom or ion

Nonrelativistic electrons surround a fixed point nucleus of charge Z, treated as continuous; atomic units are used. For a spherical ground state of energy E, Lamb's formula gives the magnetic shielding constant of the nucleus as σ = α²S/3, where α is the fine-structure constant. By the Hellmann–Feynman theorem, S = Σ⟨1/rᵢ⟩ = −∂E/∂Z at fixed electron number, with rᵢ the electron–nucleus distances.

The scaled-shell model assumes one determinant of hydrogenic orbitals with a common adjustable charge z. Its energy is y·z²/2 − y·Z·z + p·z, the sum of kinetic energy, nuclear attraction and electron repulsion. Here y = Σ 1/νᵢ², summed over the electrons with principal quantum numbers νᵢ, and p is the mean electron repulsion in the determinant of unit-charge orbitals. The ratio p/y is the screening constant. The theorems take y, p and Z positive.
-/

open Real

namespace LambShieldingInAScaledShell

/-- The derivative of the model energy with respect to the orbital charge z vanishes at the screened charge z = Z − p/y. -/
theorem energy_stationary_at_screened_charge (y p Z : ℝ) (hy : 0 < y) (hp : 0 < p) (hZ : 0 < Z) :
    deriv (fun z ↦ y * z ^ 2 / 2 - y * Z * z + p * z) (Z - p / y) = 0 := by
  have hder : HasDerivAt (fun z ↦ y * z ^ 2 / 2 - y * Z * z + p * z) _ (Z - p / y) :=
    (((((hasDerivAt_id' _).fun_pow 2).const_mul y).div_const 2).fun_sub ((hasDerivAt_id' _).const_mul (y * Z))).fun_add ((hasDerivAt_id' _).const_mul p)
  rw [hder.deriv]
  grind

/-- At the screened charge z = Z − p/y, the model energy equals −y·(Z − p/y)²/2. -/
theorem energy_at_screened_charge (y p Z : ℝ) (hy : 0 < y) (hp : 0 < p) (hZ : 0 < Z) :
    y * (Z - p / y) ^ 2 / 2 - y * Z * (Z - p / y) + p * (Z - p / y) = (-y) * (Z - p / y) ^ 2 / 2 := by
  field_simp
  ring

/-- Minus the derivative of the energy −y·(Z − p/y)²/2 with respect to the nuclear charge Z, at fixed y and p, equals y·Z − p. This is the model's value of S in Lamb's formula. -/
theorem neg_deriv_energy_wrt_nuclear_charge (y p Z : ℝ) (hy : 0 < y) (hp : 0 < p) (hZ : 0 < Z) :
    -deriv (fun Z ↦ (-y) * (Z - p / y) ^ 2 / 2) Z = y * Z - p := by
  have hder : HasDerivAt (fun Z ↦ (-y) * (Z - p / y) ^ 2 / 2) _ Z :=
    ((((hasDerivAt_id' _).sub_const (p / y)).fun_pow 2).const_mul (-y)).div_const 2
  rw [hder.deriv]
  grind

end LambShieldingInAScaledShell
